import Mathlib

/-!
# Dilation and axial distortion of a strained island on a substrate

A small spherical island grows on a rigid substrate and locks to it at radius R₀. Its strains are small and uniform, without shear strains in the axes used: ein is the strain in both directions parallel to the substrate, eout the strain normal to it. The dilation is 2·ein + eout, the axial distortion eout − ein. For an elastically isotropic island, Kb is the bulk modulus, Gs the shear modulus and nug Poisson's ratio. With a uniform isotropic surface stress f, the in-plane stress that the substrate exerts on the locked island at radius R is −2f·ph·(1/R₀ − 1/R), which defines the dimensionless factor ph. For a cubic crystal with a cube axis along the normal, c11 and c12 are the elastic constants C₁₁ and C₁₂.
-/

open Real

namespace DilationAndAxialDistortionOfA

/-- The elastic energy per volume of the isotropic island, written with the Lamé constants Kb − 2Gs/3 and Gs, equals Kb/2 times the squared dilation plus 2Gs/3 times the squared axial distortion. -/
theorem isotropic_energy_eq_dilation_add_distortion (Kb Gs ein eout : ℝ) (hKb : 0 < Kb) (hGs : 0 < Gs) :
    (Kb - 2 * Gs / 3) / 2 * (2 * ein + eout) ^ 2 + Gs * (2 * ein ^ 2 + eout ^ 2) = Kb / 2 * (2 * ein + eout) ^ 2 + 2 * Gs / 3 * (eout - ein) ^ 2 := by
  ring

/-- The ratio of shear modulus to bulk modulus of an isotropic solid is 3(1 − 2ν)/(2(1 + ν)), where ν is Poisson's ratio. -/
theorem shear_bulk_ratio_from_poisson_ratio (Kb Gs nug : ℝ) (hKb : 0 < Kb) (hGs : 0 < Gs) (hne : 2 * (1 + nug) ≠ 0)
    (enug : nug = (3 * Kb - 2 * Gs) / (6 * Kb + 2 * Gs)) :
    Gs / Kb = 3 * (1 - 2 * nug) / (2 * (1 + nug)) := by
  subst enug
  grind

/-- The factor 6G/(3K + 4G) in the substrate stress, with bulk modulus K and shear modulus G, equals (1 − 2ν)/(1 − ν), where ν is Poisson's ratio. -/
theorem stress_factor_from_poisson_ratio (Kb Gs nug ph : ℝ) (hKb : 0 < Kb) (hGs : 0 < Gs) (hne : 1 - nug ≠ 0)
    (enug : nug = (3 * Kb - 2 * Gs) / (6 * Kb + 2 * Gs))
    (eph : ph = 6 * Gs / (3 * Kb + 4 * Gs)) :
    ph = (1 - 2 * nug) / (1 - nug) := by
  subst eph enug
  grind

/-- For a cubic crystal with a cube axis along the normal, the elastic energy per volume equals (C₁₁ + 2C₁₂)/6 times the squared dilation plus (C₁₁ − C₁₂)/3 times the squared axial distortion. -/
theorem cubic_001_energy_eq_dilation_add_distortion (c11 c12 ein eout : ℝ) (hc11 : 0 < c11) (hc12 : 0 < c12) :
    c11 / 2 * (2 * ein ^ 2 + eout ^ 2) + c12 * (ein ^ 2 + 2 * ein * eout) = (c11 + 2 * c12) / 6 * (2 * ein + eout) ^ 2 + (c11 - c12) / 3 * (eout - ein) ^ 2 := by
  ring

end DilationAndAxialDistortionOfA
